import Mathlib

/-!
# Onset temperature for hydrogen reduction of a gaseous halide

A gaseous halide is reduced by MXₙ + m H₂ → M(s) + n HX, with m = n/2; v = n/2−1 is the gain in gas molecules per atom deposited. The gas is ideal and the solid pure; Q is the reaction quotient and R the gas constant. For constant positive standard reaction enthalpy ΔH and entropy ΔS, the reaction Gibbs energy ΔG turns negative above the onset temperature T₀/(1−u), where T₀ = ΔH/ΔS and u = (R ln Q)/ΔS < 1. For negative u, w = −u.

The last theorem instead assumes a constant reaction heat capacity qR. There t is the temperature, z the reference temperature at which ΔH and ΔS are taken, and sg = ΔH/R. The enthalpy at t is ΔH(t) = R(sg + q(t−z)). At fixed Q, ΔG/(Rt) equals sg/t + q(1−z/t+ln(z/t)) plus a constant.
-/

open Real

namespace OnsetTemperatureForHydrogenReductionOf

/-- For positive u ≠ 1, the two-term form 1 + u of the reduced onset temperature 1/(1 − u) has the relative error 1 − (1 + u)/(1/(1 − u)) = u². -/
theorem small_u_onset_relative_error (u : ℝ) (hu : 0 < u) (hne : 1 / (1 - u) ≠ 0) (hne1 : 1 - u ≠ 0) :
    1 - (1 + u) / (1 / (1 - u)) = u ^ 2 := by
  field_simp
  ring

/-- For w = −u > 0, the two-term form (1/w)(1 − 1/w) lies below the reduced onset temperature 1/(1 + w) by the fraction 1/w². -/
theorem large_negative_u_onset_relative_error (w : ℝ) (hw : 0 < w) :
    1 - 1 / w * (1 - 1 / w) / (1 / (1 + w)) = 1 / w ^ 2 := by
  field_simp
  ring

/-- The square of the hydrogen coefficient m = n/2 minus the square of the gain in gas molecules v = n/2 − 1 equals n − 1. -/
theorem hydrogen_coefficient_sq_sub_gas_gain_sq (n m v : ℝ) (hn : 0 < n) (em : m = n / 2) (ev : v = n / 2 - 1) :
    m ^ 2 - v ^ 2 = n - 1 := by
  subst ev em
  ring

/-- With a constant reaction heat capacity and positive t, z and sg, the temperature-dependent part of ΔG/(Rt) has the derivative −(sg + q(t − z))/t² with respect to t, that is, −ΔH(t)/(Rt²). -/
theorem reduced_gibbs_energy_temperature_derivative (t z sg q : ℝ) (ht : 0 < t) (hz : 0 < z) (hsg : 0 < sg) :
    deriv (fun t ↦ sg / t + q * (1 - z / t + log (z / t))) t = (-(sg + q * (t - z))) / t ^ 2 := by
  have hder : HasDerivAt (fun t ↦ sg / t + q * (1 - z / t + log (z / t))) _ t :=
    ((hasDerivAt_const _ sg).fun_div (hasDerivAt_id' _) (by positivity)).fun_add (((((hasDerivAt_const _ z).fun_div (hasDerivAt_id' _) (by positivity)).const_sub 1).fun_add (((hasDerivAt_const _ z).fun_div (hasDerivAt_id' _) (by positivity)).log (by positivity))).const_mul q)
  rw [hder.deriv]
  field_simp
  ring

end OnsetTemperatureForHydrogenReductionOf
